import Mathlib

/-!
# Gaussian overlap, measurement rate and phase sensitivity of a single-channel charge detector

A charge with two positions, 0 and 1, shifts the transmission of a single-channel contact at bias V. The electrons are non-interacting and at zero temperature, their scattering amplitudes tⱼ, rⱼ for position j don't depend on energy, and the charge stays fixed.

In the first theorem, the charge collected in a given time is Gaussian for each position, with common variance w and means a distance m apart; z is its value measured from their midpoint.

In the other two, u is the midpoint of the two transmissions and d their difference (position 1 minus position 0). The attempt rate is x = eV/h, and charge is in units of e. In the third, w is the dephasing rate divided by eV/h. The contact alone dephases, and d and the phase φ = arg(t₀t₁*) − arg(r₀r₁*) are small, with φ² taken from the second-order dephasing rate.
-/

open Real

namespace GaussianOverlapMeasurementRateAndPhase

/-- The negative exponent of the geometric mean of the two Gaussians is the sum of z²/(2w) and m²/(8w), and the second term doesn't depend on z. -/
theorem gaussian_overlap_exponent_split (w m z : ℝ) (hw : 0 < w) (hm : 0 < m) :
    ((z - m / 2) ^ 2 + (z + m / 2) ^ 2) / (4 * w) = z ^ 2 / (2 * w) + m ^ 2 / (8 * w) := by
  ring

/-- For a current step x·d and a one-sided noise 2x·u(1 − u), the squared step divided by four times the noise is x·d²/(8u(1 − u)). -/
theorem measurement_rate_from_current_step_and_noise (u d x : ℝ) (hu : 0 < u) (hd : 0 < d) (hx : 0 < x) (hne : 4 * 2 * x * u * (1 - u) ≠ 0)
    (hne1 : 8 * u * (1 - u) ≠ 0) :
    (x * d) ^ 2 / (4 * 2 * x * u * (1 - u)) = x * d ^ 2 / (8 * u * (1 - u)) := by
  field_simp
  ring

/-- The derivative of φ² = 2w/(u(1 − u)) − d²/(4u²(1 − u)²) with respect to w, at fixed u and d, gives 2w/(u(1 − u)) when multiplied by w. -/
theorem phase_sq_sensitivity_to_dephasing_rate (u d w : ℝ) (hu : 0 < u) (hd : 0 < d) (hw : 0 < w) (hne : u * (1 - u) ≠ 0)
    (hne1 : 4 * u ^ 2 * (1 - u) ^ 2 ≠ 0) :
    w * deriv (fun w ↦ 2 * w / (u * (1 - u)) - d ^ 2 / (4 * u ^ 2 * (1 - u) ^ 2)) w = 2 * w / (u * (1 - u)) := by
  have hder : HasDerivAt (fun w ↦ 2 * w / (u * (1 - u)) - d ^ 2 / (4 * u ^ 2 * (1 - u) ^ 2)) _ w :=
    (((hasDerivAt_id' _).const_mul 2).div_const (u * (1 - u))).sub_const (d ^ 2 / (4 * u ^ 2 * (1 - u) ^ 2))
  rw [hder.deriv]
  ring

end GaussianOverlapMeasurementRateAndPhase
